import Mathlib

/-!
# Bi-rich films at metal grain boundaries: thickness and layer transitions

A grain boundary in a Bi-doped metal at fixed pressure holds a Bi-rich film of thickness h. Its modelled energy per area is G−D(1−exp(−h/xi))+g·h: G for the dry boundary, G−D for two crystal–film interfaces, xi the interaction's decay length, g the film-minus-crystal grand potential per volume. tstar is the stationary h.

sx, G1, G2 are boundary excesses per area of entropy, metal atoms and Bi atoms; S1, N1, N2 are the bulk crystal's amounts; dT, dmu are changes in temperature and Bi chemical potential μ.

For n layers of thickness d, tau and nuline are shifts of temperature and μ from bulk coexistence, g=−a·tau−ca·nuline, D=D0+p·tau+q·nuline, En=exp(−n·d/xi)(1−exp(−d/xi)).

For constant D and ideal dilute Bi, the fraction X obeys ln(X)=(M−A·Tt)/Tt, with temperature Tt, A=a/(ca·k_B), and k_B·M the line's μ, from a constant standard value, extrapolated to Tt=0.
-/

open Real

namespace BiRichFilmsAtMetalGrain

/-- The derivative of the boundary energy at the stationary film thickness with respect to g, at fixed G, D and xi, equals that thickness. -/
theorem deriv_film_energy_eq_thickness (G D g xi tstar : ℝ) (hG : 0 < G) (hD : 0 < D) (hg : 0 < g) (hxi : 0 < xi)
    (etstar : tstar = xi * log (D / (g * xi))) :
    deriv (fun g ↦ G - D + g * xi * (1 + log (D / (g * xi)))) g = tstar := by
  subst etstar
  have hder : HasDerivAt (fun g ↦ G - D + g * xi * (1 + log (D / (g * xi)))) _ g :=
    (((hasDerivAt_id' _).mul_const xi).fun_mul ((((hasDerivAt_const _ D).fun_div ((hasDerivAt_id' _).mul_const xi) (by positivity)).log (by positivity)).const_add 1)).const_add (G - D)
  rw [hder.deriv]
  field_simp
  ring

/-- Eliminating the change of the metal's chemical potential through the bulk crystal's Gibbs–Duhem relation turns the boundary energy change into a temperature term with the relative entropy excess sx − G1·S1/N1 and a μ term with the relative Bi excess G2 − G1·N2/N1. -/
theorem boundary_energy_change_without_metal_potential (sx G1 G2 S1 N1 N2 dT dmu : ℝ) (hsx : 0 < sx) (hG1 : 0 < G1) (hG2 : 0 < G2)
    (hS1 : 0 < S1) (hN1 : 0 < N1) (hN2 : 0 < N2) (hdT : 0 < dT) (hdmu : 0 < dmu) :
    (-sx) * dT + G1 * (S1 * dT + N2 * dmu) / N1 - G2 * dmu = (-(sx - G1 * S1 / N1)) * dT - (G2 - G1 * N2 / N1) * dmu := by
  ring

/-- At the chemical potential shift nuline, films of n and n + 1 layers have equal energy. -/
theorem layer_line_equal_energies (d tau a ca p q En D0 nuline : ℝ) (hd : 0 < d) (htau : 0 < tau) (ha : 0 < a)
    (hca : 0 < ca) (hp : 0 < p) (hq : 0 < q) (hEn : 0 < En) (hD0 : 0 < D0)
    (enuline : nuline = (-(D0 * En + (a * d + p * En) * tau)) / (ca * d + q * En)) :
    d * ((-a) * tau - ca * nuline) - En * (D0 + p * tau + q * nuline) = 0 := by
  subst enuline
  field_simp
  ring

/-- Along the line where n and n + 1 layers coexist, the derivative of the chemical potential shift with respect to the temperature shift is −(a·d + p·En)/(ca·d + q·En). -/
theorem layer_line_slope (d tau a ca p q En D0 : ℝ) (hd : 0 < d) (htau : 0 < tau) (ha : 0 < a) (hca : 0 < ca)
    (hp : 0 < p) (hq : 0 < q) (hEn : 0 < En) (hD0 : 0 < D0) :
    deriv (fun tau ↦ (-(D0 * En + (a * d + p * En) * tau)) / (ca * d + q * En)) tau = (-(a * d + p * En)) / (ca * d + q * En) := by
  have hder : HasDerivAt (fun tau ↦ (-(D0 * En + (a * d + p * En) * tau)) / (ca * d + q * En)) _ tau :=
    (((hasDerivAt_id' _).const_mul (a * d + p * En)).const_add (D0 * En)).fun_neg.div_const (ca * d + q * En)
  rw [hder.deriv]
  ring

/-- Along a layer line with constant D, the derivative of ln X with respect to temperature is −(A + ln X)/Tt. -/
theorem layer_line_deriv_log_bi_fraction (M A Tt : ℝ) (hM : 0 < M) (hA : 0 < A) (hTt : 0 < Tt) :
    deriv (fun Tt ↦ (M - A * Tt) / Tt) Tt = (-(A + (M - A * Tt) / Tt)) / Tt := by
  have hder : HasDerivAt (fun Tt ↦ (M - A * Tt) / Tt) _ Tt :=
    (((hasDerivAt_id' _).const_mul A).const_sub M).fun_div (hasDerivAt_id' _) (by positivity)
  rw [hder.deriv]
  field_simp
  ring

end BiRichFilmsAtMetalGrain
